import Mathlib

/-!
# Sagnac Effect in a Rotating Ring Resonator

A uniform, lossless circular waveguide of diameter Dm turns about its centre at the constant angular rate W (in rad/s). Two uncoupled waves run around it, one with the rotation and one against it. The centreline speed divided by the vacuum speed of light cs is b = W·Dm/(2·cs), and gam = 1/√(1 − b²). In the inertial frame moving momentarily with a piece of the guide, a wave has angular frequency wp and wavenumber kp > 0. The laboratory coordinates are x, along the guide in the direction of rotation, and the time t. The positive mode number is q, and kcl is the co-moving wavenumber that closure around the ring requires of the co-rotating wave. The vacuum wavelength lm belongs to the centre angular frequency 2π·cs/lm, the resonance with the directional term dropped. The group index there is ng, the derivative of angular frequency times effective index with respect to angular frequency.
-/

open Real

namespace SagnacEffectInARotatingRing

/-- For the wave running with the rotation, the Lorentz-transformed phase is that of a wave with laboratory wavenumber gam·(kp + b·wp/cs) and laboratory angular frequency gam·(wp + b·cs·kp). -/
theorem corotating_phase_in_laboratory_coordinates (b kp wp x t cs gam : ℝ) (hb : 0 < b) (hkp : 0 < kp) (hwp : 0 < wp) (hx : 0 < x)
    (ht : 0 < t) (hcs : 0 < cs) (hne : √(1 - b ^ 2) ≠ 0) (egam : gam = 1 / √(1 - b ^ 2)) :
    kp * gam * (x - b * cs * t) - wp * gam * (t - b * x / cs) = gam * (kp + b * wp / cs) * x - gam * (wp + b * cs * kp) * t := by
  subst egam
  ring

/-- For the wave running against the rotation, the Lorentz-transformed phase is that of a wave with signed laboratory wavenumber gam·(−kp + b·wp/cs) and laboratory angular frequency gam·(wp − b·cs·kp). -/
theorem counterrotating_phase_in_laboratory_coordinates (b kp wp x t cs gam : ℝ) (hb : 0 < b) (hkp : 0 < kp) (hwp : 0 < wp) (hx : 0 < x)
    (ht : 0 < t) (hcs : 0 < cs) (hne : √(1 - b ^ 2) ≠ 0) (egam : gam = 1 / √(1 - b ^ 2)) :
    (-kp) * gam * (x - b * cs * t) - wp * gam * (t - b * x / cs) = gam * ((-kp) + b * wp / cs) * x - gam * (wp - b * cs * kp) * t := by
  subst egam
  ring

/-- The first-order resonance splitting in hertz, twice the speed ratio times the centre angular frequency divided by 2π·ng, equals Dm·W/(lm·ng). -/
theorem first_order_splitting_from_rotation_rate (cs Dm W lm ng : ℝ) (hcs : 0 < cs) (hDm : 0 < Dm) (hW : 0 < W) (hlm : 0 < lm)
    (hng : 0 < ng) :
    2 * (W * Dm / (2 * cs)) * (2 * π * cs / lm) / (2 * π * ng) = Dm * W / (lm * ng) := by
  field_simp

/-- The first-order round-trip phase difference, 2π·Dm times the speed ratio times the centre angular frequency divided by cs, equals 8π times the enclosed area π·Dm²/4 times W/(lm·cs). -/
theorem round_trip_phase_difference_from_enclosed_area (cs Dm W lm : ℝ) (hcs : 0 < cs) (hDm : 0 < Dm) (hW : 0 < W) (hlm : 0 < lm) :
    2 * π * Dm * (W * Dm / (2 * cs)) * (2 * π * cs / lm) / cs = 8 * π * (π * Dm ^ 2 / 4) * W / (lm * cs) := by
  field_simp
  ring

/-- With the wavenumber kcl set by closure, the laboratory angular frequency of the co-rotating wave is wp/gam plus q times the rotation rate, written as 2·b·cs/Dm. -/
theorem corotating_laboratory_frequency_from_closure (b wp cs Dm q gam kcl : ℝ) (hb : 0 < b) (hwp : 0 < wp) (hcs : 0 < cs) (hDm : 0 < Dm)
    (hq : 0 < q) (hne : √(1 - b ^ 2) ≠ 0) (hne1 : gam * Dm ≠ 0) (hne2 : gam ≠ 0)
    (egam : gam = 1 / √(1 - b ^ 2)) (ekcl : kcl = 2 * q / (gam * Dm) - b * wp / cs) :
    gam * (wp + b * cs * kcl) = wp / gam + q * 2 * b * cs / Dm := by
  subst ekcl egam
  grind

end SagnacEffectInARotatingRing
